import Mathlib

/-!
# Diffusion fluxes and Kirkendall void yield in a growing Cu₃Sn layer

A planar Cu₃Sn layer of thickness L grows between pure Cu (z = 0) and pure Sn (z = L). Darken's premises hold, with nearly fixed composition and linear chemical potentials muCu, muSn, zero in the respective pure metals. The Cu atom fraction is n (general) or NCu (3/4); −g is the formation Gibbs energy per atom, Om the volume per atom or vacancy, kT the thermal energy, DCu, DSn the tracer diffusivities, r = DSn/DCu, and Gz = g/(Om·kT·L). JCu, JSn, JV are the Cu, Sn and vacancy fluxes relative to the lattice, summing to zero. In the volume-fixed frame, vlat is the lattice velocity and Jt the Cu (interdiffusion) flux. The growth rate dL/dt is taken as hdot = Om·(JCu/n − JSn/(1−n)). A fraction f of excess vacancies forms voids; the yield Y (Yr in terms of r) is void volume per layer volume.
-/

open Real

namespace DiffusionFluxesAndKirkendallVoidYield

/-- For the linear profiles of muCu and muSn, the chemical potentials weighted by the atom fractions add up to the Gibbs energy of formation per atom, −g, independently of z. -/
theorem weighted_chemical_potentials_eq_formation_energy (g L z n muCu muSn : ℝ) (hg : 0 < g) (hL : 0 < L) (hz : 0 < z) (hn : 0 < n)
    (hne : (1 - n) * L ≠ 0) (emuCu : muCu = (-g) * z / (n * L))
    (emuSn : muSn = (-g) * (L - z) / ((1 - n) * L)) :
    n * muCu + (1 - n) * muSn = -g := by
  subst emuSn emuCu
  grind

/-- Darken's flux law with the linear Cu chemical potential gives the intrinsic Cu flux JCu = DCu·Gz. -/
theorem intrinsic_cu_flux (DCu Om kT g L z n Gz JCu : ℝ) (hDCu : 0 < DCu) (hOm : 0 < Om) (hkT : 0 < kT)
    (hg : 0 < g) (hL : 0 < L) (hz : 0 < z) (hn : 0 < n) (eGz : Gz = g / (Om * kT * L))
    (eJCu : JCu = (-n) * DCu / (Om * kT) * deriv (fun z ↦ (-g) * z / (n * L)) z) :
    JCu = DCu * Gz := by
  subst eJCu eGz
  have hder : HasDerivAt (fun z ↦ (-g) * z / (n * L)) _ z :=
    ((hasDerivAt_id' _).const_mul (-g)).div_const (n * L)
  rw [hder.deriv]
  field_simp

/-- Darken's flux law with the linear Sn chemical potential gives the intrinsic Sn flux JSn = −DSn·Gz. -/
theorem intrinsic_sn_flux (DSn Om kT g L z n Gz JSn : ℝ) (hDSn : 0 < DSn) (hOm : 0 < Om) (hkT : 0 < kT)
    (hg : 0 < g) (hL : 0 < L) (hz : 0 < z) (hn : 0 < n) (hne : (1 - n) * L ≠ 0)
    (eGz : Gz = g / (Om * kT * L))
    (eJSn : JSn = (-(1 - n)) * DSn / (Om * kT) * deriv (fun z ↦ (-g) * (L - z) / ((1 - n) * L)) z) :
    JSn = (-DSn) * Gz := by
  subst eJSn eGz
  have hder : HasDerivAt (fun z ↦ (-g) * (L - z) / ((1 - n) * L)) _ z :=
    (((hasDerivAt_id' _).const_sub L).const_mul (-g)).div_const ((1 - n) * L)
  rw [hder.deriv]
  grind

/-- With the lattice velocity vlat = −Om·(JCu + JSn), the Cu flux in the volume-fixed frame is Jt = ((1 − n)·DCu + n·DSn)·Gz. -/
theorem interdiffusion_flux_darken_form (DCu DSn Om kT g L z n Gz JCu JSn vlat Jt : ℝ) (hDCu : 0 < DCu) (hDSn : 0 < DSn)
    (hOm : 0 < Om) (hkT : 0 < kT) (hg : 0 < g) (hL : 0 < L) (hz : 0 < z) (hn : 0 < n)
    (hne : (1 - n) * L ≠ 0) (eGz : Gz = g / (Om * kT * L))
    (eJCu : JCu = (-n) * DCu / (Om * kT) * deriv (fun z ↦ (-g) * z / (n * L)) z)
    (eJSn : JSn = (-(1 - n)) * DSn / (Om * kT) * deriv (fun z ↦ (-g) * (L - z) / ((1 - n) * L)) z)
    (evlat : vlat = (-Om) * (JCu + JSn)) (eJt : Jt = JCu + n * vlat / Om) :
    Jt = ((1 - n) * DCu + n * DSn) * Gz := by
  subst eJt evlat eJSn eJCu eGz
  have hder1 : HasDerivAt (fun z ↦ (-g) * z / (n * L)) _ z :=
    ((hasDerivAt_id' _).const_mul (-g)).div_const (n * L)
  have hder2 : HasDerivAt (fun z ↦ (-g) * (L - z) / ((1 - n) * L)) _ z :=
    (((hasDerivAt_id' _).const_sub L).const_mul (-g)).div_const ((1 - n) * L)
  rw [hder1.deriv, hder2.deriv]
  grind

/-- In the volume-fixed frame the Sn flux is −Jt, equal and opposite to the Cu flux. -/
theorem volume_fixed_sn_flux_opposes_cu_flux (DCu DSn Om kT g L z n JSn JCu vlat Jt : ℝ) (hDCu : 0 < DCu) (hDSn : 0 < DSn)
    (hOm : 0 < Om) (hkT : 0 < kT) (hg : 0 < g) (hL : 0 < L) (hz : 0 < z) (hn : 0 < n)
    (hne : (1 - n) * L ≠ 0)
    (eJSn : JSn = (-(1 - n)) * DSn / (Om * kT) * deriv (fun z ↦ (-g) * (L - z) / ((1 - n) * L)) z)
    (eJCu : JCu = (-n) * DCu / (Om * kT) * deriv (fun z ↦ (-g) * z / (n * L)) z)
    (evlat : vlat = (-Om) * (JCu + JSn)) (eJt : Jt = JCu + n * vlat / Om) :
    JSn + (1 - n) * vlat / Om = -Jt := by
  subst eJt evlat eJCu eJSn
  have hder1 : HasDerivAt (fun z ↦ (-g) * (L - z) / ((1 - n) * L)) _ z :=
    (((hasDerivAt_id' _).const_sub L).const_mul (-g)).div_const ((1 - n) * L)
  have hder2 : HasDerivAt (fun z ↦ (-g) * z / (n * L)) _ z :=
    ((hasDerivAt_id' _).const_mul (-g)).div_const (n * L)
  rw [hder1.deriv, hder2.deriv]
  grind

/-- Inserting the intrinsic fluxes into the growth rate of the layer gives hdot = Om·Gz·(DCu/n + DSn/(1 − n)). -/
theorem growth_rate_from_diffusivities (DCu DSn Om kT g L z n Gz JCu JSn hdot : ℝ) (hDCu : 0 < DCu) (hDSn : 0 < DSn)
    (hOm : 0 < Om) (hkT : 0 < kT) (hg : 0 < g) (hL : 0 < L) (hz : 0 < z) (hn : 0 < n)
    (hne : (1 - n) * L ≠ 0) (hne1 : 1 - n ≠ 0) (eGz : Gz = g / (Om * kT * L))
    (eJCu : JCu = (-n) * DCu / (Om * kT) * deriv (fun z ↦ (-g) * z / (n * L)) z)
    (eJSn : JSn = (-(1 - n)) * DSn / (Om * kT) * deriv (fun z ↦ (-g) * (L - z) / ((1 - n) * L)) z)
    (ehdot : hdot = Om * (JCu / n - JSn / (1 - n))) :
    hdot = Om * Gz * (DCu / n + DSn / (1 - n)) := by
  subst ehdot eJSn eJCu eGz
  have hder1 : HasDerivAt (fun z ↦ (-g) * z / (n * L)) _ z :=
    ((hasDerivAt_id' _).const_mul (-g)).div_const (n * L)
  have hder2 : HasDerivAt (fun z ↦ (-g) * (L - z) / ((1 - n) * L)) _ z :=
    (((hasDerivAt_id' _).const_sub L).const_mul (-g)).div_const ((1 - n) * L)
  rw [hder1.deriv, hder2.deriv]
  field_simp
  ring

/-- The growth rate formed from the intrinsic fluxes equals the sum Om·Jt/n + Om·Jt/(1 − n) formed from the interdiffusion flux. -/
theorem growth_rate_as_sum_of_interdiffusion_terms (DCu DSn Om kT g L z n JCu JSn vlat Jt hdot : ℝ) (hDCu : 0 < DCu) (hDSn : 0 < DSn)
    (hOm : 0 < Om) (hkT : 0 < kT) (hg : 0 < g) (hL : 0 < L) (hz : 0 < z) (hn : 0 < n)
    (hne : (1 - n) * L ≠ 0) (hne1 : 1 - n ≠ 0)
    (eJCu : JCu = (-n) * DCu / (Om * kT) * deriv (fun z ↦ (-g) * z / (n * L)) z)
    (eJSn : JSn = (-(1 - n)) * DSn / (Om * kT) * deriv (fun z ↦ (-g) * (L - z) / ((1 - n) * L)) z)
    (evlat : vlat = (-Om) * (JCu + JSn)) (eJt : Jt = JCu + n * vlat / Om)
    (ehdot : hdot = Om * (JCu / n - JSn / (1 - n))) :
    Om * Jt / n + Om * Jt / (1 - n) = hdot := by
  subst ehdot eJt evlat eJSn eJCu
  have hder1 : HasDerivAt (fun z ↦ (-g) * z / (n * L)) _ z :=
    ((hasDerivAt_id' _).const_mul (-g)).div_const (n * L)
  have hder2 : HasDerivAt (fun z ↦ (-g) * (L - z) / ((1 - n) * L)) _ z :=
    (((hasDerivAt_id' _).const_sub L).const_mul (-g)).div_const ((1 - n) * L)
  rw [hder1.deriv, hder2.deriv]
  field_simp
  ring

/-- The growth rate equals Om·Jt divided by the product n·(1 − n) of the two atom fractions. -/
theorem growth_rate_from_interdiffusion_flux (DCu DSn Om kT g L z n JCu JSn vlat Jt hdot : ℝ) (hDCu : 0 < DCu) (hDSn : 0 < DSn)
    (hOm : 0 < Om) (hkT : 0 < kT) (hg : 0 < g) (hL : 0 < L) (hz : 0 < z) (hn : 0 < n)
    (hne : (1 - n) * L ≠ 0) (hne1 : 1 - n ≠ 0) (hne2 : n * (1 - n) ≠ 0)
    (eJCu : JCu = (-n) * DCu / (Om * kT) * deriv (fun z ↦ (-g) * z / (n * L)) z)
    (eJSn : JSn = (-(1 - n)) * DSn / (Om * kT) * deriv (fun z ↦ (-g) * (L - z) / ((1 - n) * L)) z)
    (evlat : vlat = (-Om) * (JCu + JSn)) (eJt : Jt = JCu + n * vlat / Om)
    (ehdot : hdot = Om * (JCu / n - JSn / (1 - n))) :
    hdot = Om * Jt / (n * (1 - n)) := by
  subst ehdot eJt evlat eJSn eJCu
  have hder1 : HasDerivAt (fun z ↦ (-g) * z / (n * L)) _ z :=
    ((hasDerivAt_id' _).const_mul (-g)).div_const (n * L)
  have hder2 : HasDerivAt (fun z ↦ (-g) * (L - z) / ((1 - n) * L)) _ z :=
    (((hasDerivAt_id' _).const_sub L).const_mul (-g)).div_const ((1 - n) * L)
  rw [hder1.deriv, hder2.deriv]
  field_simp
  ring

/-- The vacancy flux that balances the two intrinsic atom fluxes is JV = −(DCu − DSn)·Gz. -/
theorem vacancy_flux_from_diffusivity_difference (DCu DSn Om kT g L z n Gz JCu JSn JV : ℝ) (hDCu : 0 < DCu) (hDSn : 0 < DSn)
    (hOm : 0 < Om) (hkT : 0 < kT) (hg : 0 < g) (hL : 0 < L) (hz : 0 < z) (hn : 0 < n)
    (hne : (1 - n) * L ≠ 0) (eGz : Gz = g / (Om * kT * L))
    (eJCu : JCu = (-n) * DCu / (Om * kT) * deriv (fun z ↦ (-g) * z / (n * L)) z)
    (eJSn : JSn = (-(1 - n)) * DSn / (Om * kT) * deriv (fun z ↦ (-g) * (L - z) / ((1 - n) * L)) z)
    (eJV : JV = -(JCu + JSn)) :
    JV = (-(DCu - DSn)) * Gz := by
  subst eJV eJSn eJCu eGz
  have hder1 : HasDerivAt (fun z ↦ (-g) * z / (n * L)) _ z :=
    ((hasDerivAt_id' _).const_mul (-g)).div_const (n * L)
  have hder2 : HasDerivAt (fun z ↦ (-g) * (L - z) / ((1 - n) * L)) _ z :=
    (((hasDerivAt_id' _).const_sub L).const_mul (-g)).div_const ((1 - n) * L)
  rw [hder1.deriv, hder2.deriv]
  grind

/-- The rate of gain of void volume per area, taken as −f·Om·JV, divided by the growth rate of the layer equals the yield expression Y = f·(DCu − DSn)/(DCu/n + DSn/(1 − n)). -/
theorem void_rate_over_growth_rate_eq_yield (DCu DSn Om kT g L z f n JCu JSn JV Y hdot : ℝ) (hDCu : 0 < DCu) (hDSn : 0 < DSn)
    (hOm : 0 < Om) (hkT : 0 < kT) (hg : 0 < g) (hL : 0 < L) (hz : 0 < z) (hf : 0 < f)
    (hn : 0 < n) (hne : (1 - n) * L ≠ 0) (hne1 : DCu / n + DSn / (1 - n) ≠ 0)
    (hne2 : 1 - n ≠ 0) (hne3 : hdot ≠ 0)
    (eJCu : JCu = (-n) * DCu / (Om * kT) * deriv (fun z ↦ (-g) * z / (n * L)) z)
    (eJSn : JSn = (-(1 - n)) * DSn / (Om * kT) * deriv (fun z ↦ (-g) * (L - z) / ((1 - n) * L)) z)
    (eJV : JV = -(JCu + JSn)) (eY : Y = f * (DCu - DSn) / (DCu / n + DSn / (1 - n)))
    (ehdot : hdot = Om * (JCu / n - JSn / (1 - n))) :
    (-f) * Om * JV / hdot = Y := by
  subst ehdot eY eJV eJSn eJCu
  have hder1 : HasDerivAt (fun z ↦ (-g) * z / (n * L)) _ z :=
    ((hasDerivAt_id' _).const_mul (-g)).div_const (n * L)
  have hder2 : HasDerivAt (fun z ↦ (-g) * (L - z) / ((1 - n) * L)) _ z :=
    (((hasDerivAt_id' _).const_sub L).const_mul (-g)).div_const ((1 - n) * L)
  rw [hder1.deriv, hder2.deriv]
  field_simp
  ring

/-- For the Cu fraction 3/4 and DSn = r·DCu with r > 0, the yield expression reduces to Yr = 3f·(1 − r)/(4·(1 + 3r)). -/
theorem cu3sn_yield_in_terms_of_diffusivity_ratio (DCu f r NCu Yr : ℝ) (hDCu : 0 < DCu) (hf : 0 < f) (hr : 0 < r)
    (hne : DCu / NCu + r * DCu / (1 - NCu) ≠ 0) (hne1 : 1 - NCu ≠ 0) (eNCu : NCu = 3 / 4)
    (eYr : Yr = 3 * f * (1 - r) / (4 * (1 + 3 * r))) :
    f * (DCu - r * DCu) / (DCu / NCu + r * DCu / (1 - NCu)) = Yr := by
  subst eYr eNCu
  field_simp
  ring

end DiffusionFluxesAndKirkendallVoidYield
